import Mathlib

/-!
# Seniority and quasispin algebra for the Coulomb interaction in fⁿ

Electrons in one f shell with a common radial function repel with H = E⁰e₀ + E¹e₁ + E²e₂ + E³e₃. The operator e₁ sums 1 + P + K over electron pairs, where P is orbital exchange and K is 7 times the projector on pair angular momentum L = 0. Equivalently, e₁ = n(n−1)/2 − 4n + ΣT², with T the even-rank one-electron multipole operators.

In the theorems, n is the electron number, v the seniority, Sp the total spin S, Qs the quasispin Q = (7−v)/2, and e1f the closed form of the eigenvalue of e₁. The quasispin projection is M = (n−7)/2. The pair sums of 1 + P and of K are taken as n(n+2)/4 − S(S+1) and Q(Q+1) − M(M−1). The theorems are algebraic identities, with n, v, Sp and Qs positive reals.
-/

open Real

namespace SeniorityAndQuasispinAlgebraForThe

/-- With Q = (7−v)/2 and M = (n−7)/2, the value Q(Q+1) − M(M−1) of the pair sum of K equals (n−v)(16−n−v)/4. -/
theorem pairing_eigenvalue_in_terms_of_seniority (n v : ℝ) (hn : 0 < n) (hv : 0 < v) :
    (7 - v) / 2 * ((7 - v) / 2 + 1) - (n - 7) / 2 * ((n - 7) / 2 - 1) = (n - v) * (16 - n - v) / 4 := by
  ring

/-- The contribution n(n+2)/4 − S(S+1) of 1 + P and the contribution (n−v)(16−n−v)/4 of K add up to the closed form 9(n−v)/2 + v(v+2)/4 − S(S+1) of e₁. -/
theorem exchange_plus_pairing_gives_e1_closed_form (n v Sp e1f : ℝ) (hn : 0 < n) (hv : 0 < v) (hSp : 0 < Sp)
    (ee1f : e1f = 9 * (n - v) / 2 + v * (v + 2) / 4 - Sp * (Sp + 1)) :
    n * (n + 2) / 4 - Sp * (Sp + 1) + (n - v) * (16 - n - v) / 4 = e1f := by
  subst ee1f
  ring

/-- When the electron number goes from n to n + 2, the terms n(n−1)/2 − 4n of e₁ change by 2n − 7. -/
theorem number_terms_of_e1_change_on_adding_pair (n : ℝ) (hn : 0 < n) :
    (n + 2) * (n + 1) / 2 - 4 * (n + 2) - (n * (n - 1) / 2 - 4 * n) = 2 * n - 7 := by
  ring

/-- With n↑ = v/2 + S spin-up and n↓ = v/2 − S spin-down electrons, the product (n↑+1)n↓ equals v(v+2)/4 − S(S+1), the closed form of e₁ at n = v. -/
theorem spin_occupation_product_gives_e1_at_n_eq_v (v Sp : ℝ) (hv : 0 < v) (hSp : 0 < Sp) :
    (v / 2 + Sp + 1) * (v / 2 - Sp) = v * (v + 2) / 4 - Sp * (Sp + 1) := by
  ring

/-- At M = −Q, that is at n = v, the rank-2 quasispin factor 3M² − Q(Q+1) equals Q(2Q−1). -/
theorem quasispin_rank_two_factor_at_n_eq_v (Qs : ℝ) (hQs : 0 < Qs) :
    3 * Qs ^ 2 - Qs * (Qs + 1) = Qs * (2 * Qs - 1) := by
  ring

end SeniorityAndQuasispinAlgebraForThe
